import Mathlib

/-!
# Resolvent Bound and Binding-Energy Window of a Narrow Square Well

A particle on a line is bound by a square well of width w, with Hamiltonian −d²/dx² − V, where V = 2k/w for |x| < w/2 and V = 0 outside. The well is compared with the delta well 2k·δ(x) of the same area, whose bound state decays as exp(−k|x|) and has eigenvalue −k². The resolvents of both Hamiltonians are taken at the point −4k². The norm of their difference is at most the first moment ∫|x|V dx = 2k·w/4 divided by 2(2k − k)².

The dimensionless width is s = k·w. In units of 1/k², the delta-well level gives the resolvent eigenvalue 1/3, and the norm bound is s/4. For s < 1/6, these two numbers confine the binding energy of one level of the square well, measured in units of the delta well's binding energy.
-/

open Real

namespace ResolventBoundAndBindingEnergyWindow

/-- The bound on the norm of the resolvent difference between the square well and the delta well, first moment 2k·w/4 over 2(2k − k)², equals k·w/(4k²). -/
theorem square_well_resolvent_bound_eq (k w : ℝ) (hk : 0 < k) (hw : 0 < w) (hne : 2 * (2 * k - k) ^ 2 ≠ 0) :
    2 * k * w / 4 / (2 * (2 * k - k) ^ 2) = k * w / (4 * k ^ 2) := by
  ring

/-- The lower bound on the ratio of the square well's binding energy to that of the delta well, 4 − 1/(1/3 − s/4), equals (4 − 12s)/(4 − 3s). -/
theorem binding_energy_ratio_lower_bound_eq (s : ℝ) (hs : 0 < s) (hne : 1 / 3 - s / 4 ≠ 0) (hne1 : 4 - 3 * s ≠ 0) :
    4 - 1 / (1 / 3 - s / 4) = (4 - 12 * s) / (4 - 3 * s) := by
  field_simp
  ring

/-- The upper bound on the ratio of the square well's binding energy to that of the delta well, 4 − 1/(1/3 + s/4), equals (4 + 12s)/(4 + 3s). -/
theorem binding_energy_ratio_upper_bound_eq (s : ℝ) (hs : 0 < s) :
    4 - 1 / (1 / 3 + s / 4) = (4 + 12 * s) / (4 + 3 * s) := by
  field_simp
  ring

end ResolventBoundAndBindingEnergyWindow
